import Mathlib

/-!
# Natural units for the KPZ equation of a growing edge

The edge of a film spreading over a flat sheet has height h(x,t), measured from a line moving at the speed of a straight, noise-free edge. It is modelled by the Kardar–Parisi–Zhang (KPZ) equation ∂h/∂t = nu·∂²h/∂x² + (lam/2)·(∂h/∂x)² + η. The Gaussian noise η has zero mean and correlation 2D·δ(x−x′)·δ(t−t′).

Here nu is the coefficient of the smoothing term, lam is twice the coefficient of the squared slope, and A = D/nu, so that D = A·nu. All three are positive. The units are hs = nu/lam for height, ls = nu²/(A·lam²) for length along x, and ts = ls²/nu for time.
-/

open Real

namespace NaturalUnitsForTheKpzEquation

/-- Expressed in the units hs, ls and ts, the KPZ parameter lam has the value 1. The coefficient of the squared slope is then 1/2. -/
theorem kpz_lam_eq_one_in_natural_units (nu lam A hs ls ts : ℝ) (hnu : 0 < nu) (hlam : 0 < lam) (hA : 0 < A)
    (ehs : hs = nu / lam) (els : ls = nu ^ 2 / (A * lam ^ 2)) (ets : ts = ls ^ 2 / nu) :
    lam * hs * ts / ls ^ 2 = 1 := by
  subst ets els ehs
  field_simp

/-- Expressed in the units hs, ls and ts, the noise strength D = A·nu has the value 1. The prefactor 2D of the noise correlation is then 2. -/
theorem kpz_noise_strength_eq_one_in_natural_units (nu lam A hs ls ts : ℝ) (hnu : 0 < nu) (hlam : 0 < lam) (hA : 0 < A)
    (ehs : hs = nu / lam) (els : ls = nu ^ 2 / (A * lam ^ 2)) (ets : ts = ls ^ 2 / nu) :
    A * nu * ts / (ls * hs ^ 2) = 1 := by
  subst ets els ehs
  field_simp

end NaturalUnitsForTheKpzEquation
